import Mathlib

/-!
# Exchange shifts of an lⁿs configuration in the Dirac–Van Vleck vector model

An s electron couples to a parent term of lⁿ with spin S′ > 0, giving two terms of total spin S = S′ ± 1/2. The Hamiltonian is nonrelativistic and restricted to one configuration, with orthonormal orbitals and one radial function per shell. Exchange with the s electron then shifts the parent energy by ΔE = −K(n/2 + S(S+1) − S′(S′+1) − 3/4). The theorems take this expression as a hypothesis.

Kx is the exchange integral K = Gˡ/(2l+1), where Gˡ is the radial exchange integral of the two shells. Sp is the parent spin S′ in units of ħ, and nn is the number n of electrons in the l shell. All three are taken as positive real numbers. dHi is the shift ΔE of the higher-spin term, S = S′ + 1/2, and dLo that of the lower-spin term, S = S′ − 1/2.
-/

open Real

namespace ExchangeShiftsOfAnLS

/-- For total spin S = S′ + 1/2, the exchange shift reduces to −K(n/2 + S′). -/
theorem high_spin_exchange_shift (Kx Sp nn dHi : ℝ) (hKx : 0 < Kx) (hSp : 0 < Sp) (hnn : 0 < nn)
    (edHi : dHi = (-Kx) * (nn / 2 + (Sp + 1 / 2) * (Sp + 3 / 2) - Sp * (Sp + 1) - 3 / 4)) :
    dHi = (-Kx) * (nn / 2 + Sp) := by
  subst edHi
  ring

/-- For total spin S = S′ − 1/2, the exchange shift reduces to −K(n/2 − S′ − 1). -/
theorem low_spin_exchange_shift (Kx Sp nn dLo : ℝ) (hKx : 0 < Kx) (hSp : 0 < Sp) (hnn : 0 < nn)
    (edLo : dLo = (-Kx) * (nn / 2 + (Sp - 1 / 2) * (Sp + 1 / 2) - Sp * (Sp + 1) - 3 / 4)) :
    dLo = (-Kx) * (nn / 2 - Sp - 1) := by
  subst edLo
  ring

/-- The exchange shift of the lower-spin term exceeds that of the higher-spin term of the same parent by (2S′ + 1)K. -/
theorem exchange_splitting_of_parent_term (Kx Sp nn dHi dLo : ℝ) (hKx : 0 < Kx) (hSp : 0 < Sp) (hnn : 0 < nn)
    (edHi : dHi = (-Kx) * (nn / 2 + (Sp + 1 / 2) * (Sp + 3 / 2) - Sp * (Sp + 1) - 3 / 4))
    (edLo : dLo = (-Kx) * (nn / 2 + (Sp - 1 / 2) * (Sp + 1 / 2) - Sp * (Sp + 1) - 3 / 4)) :
    dLo - dHi = (2 * Sp + 1) * Kx := by
  subst edLo edHi
  ring

/-- Weighted by the spin multiplicities, 2S′ + 2 for the higher-spin term and 2S′ for the lower-spin term, the mean of the two exchange shifts is −nK/2, independent of the parent spin. -/
theorem multiplicity_weighted_mean_exchange_shift (Kx Sp nn dHi dLo : ℝ) (hKx : 0 < Kx) (hSp : 0 < Sp) (hnn : 0 < nn)
    (edHi : dHi = (-Kx) * (nn / 2 + (Sp + 1 / 2) * (Sp + 3 / 2) - Sp * (Sp + 1) - 3 / 4))
    (edLo : dLo = (-Kx) * (nn / 2 + (Sp - 1 / 2) * (Sp + 1 / 2) - Sp * (Sp + 1) - 3 / 4)) :
    ((2 * Sp + 2) * dHi + 2 * Sp * dLo) / (4 * Sp + 2) = (-nn) * Kx / 2 := by
  subst edLo edHi
  field_simp
  ring

end ExchangeShiftsOfAnLS
